import Mathlib

/-!
# Cherenkov emission with electron recoil: algebraic steps for the angle and the rate

A free Dirac electron emits a Cherenkov photon, with recoil, in a uniform, transparent, isotropic, non-magnetic medium; coupling is to lowest order. The theorems check algebra in two derivations of the emission rate: by the golden rule, and from the field radiated by the transition current j.

Es, Eb are the electron's initial and final total energies; Ps, Pb the corresponding momentum magnitudes times c. With rest energy M, a=√(Es−M) and b=√(Es+M). The photon has angular frequency om, energy ws=ħ·om, wavenumber ks=nn·om/c and angle θ to the initial momentum; nn is the refractive index, ng the group index. Vs is the normalisation and source volume. Ss is |u′†(α·ε)u|² summed over final spins and transverse polarisations ε (α: Dirac matrices; u, u′: initial and final spinors, with u†u=2Es, u′†u′=2Eb). The constants are hb=ħ, cc=c, ep=ε₀, muv=μ₀ and the elementary charge ee.
-/

open Real

namespace CherenkovEmissionWithElectronRecoilAlgebraic

/-- For cos θ = (Es/(Ps·nn))·[1 + ws(nn² − 1)/(2Es)], the squared final electron energy given by momentum conservation, Es² + nn²ws² − 2Ps·nn·ws·cos θ, equals (Es − ws)². -/
theorem recoil_angle_satisfies_squared_energy_balance (Es Ps ws nn : ℝ) (hEs : 0 < Es) (hPs : 0 < Ps) (hws : 0 < ws) (hnn : 0 < nn) :
    Es ^ 2 + nn ^ 2 * ws ^ 2 - 2 * Ps * nn * ws * (Es / (Ps * nn)) * (1 + ws * (nn ^ 2 - 1) / (2 * Es)) = (Es - ws) ^ 2 := by
  field_simp
  ring

/-- The kinetic energy a² minus the maximum photon energy 2(nn·Ps − Es)/(nn² − 1), written with Ps = ab and Es = (a² + b²)/2, equals (nn·a − b)²/(nn² − 1). -/
theorem kinetic_energy_minus_max_photon_energy (a b nn : ℝ) (ha : 0 < a) (hb : 0 < b) (hnn : 0 < nn) (hne : nn ^ 2 - 1 ≠ 0) :
    a ^ 2 - 2 * (nn * a * b - (a ^ 2 + b ^ 2) / 2) / (nn ^ 2 - 1) = (nn * a - b) ^ 2 / (nn ^ 2 - 1) := by
  field_simp
  ring

/-- The golden-rule product for the emission rate per unit angular frequency, made of 2π/ħ, the photon mode density, the squared matrix element and the factor from the energy delta function, equals the fine-structure constant ee²/(4πε₀ħc) times Ss/(4·Es·Ps). The group index and the volume cancel. -/
theorem golden_rule_rate_factors_simplify (hb cc ee ep ng om Vs Ss Es Eb Ps nn : ℝ) (hhb : 0 < hb) (hcc : 0 < cc) (hee : 0 < ee)
    (hep : 0 < ep) (hng : 0 < ng) (hom : 0 < om) (hVs : 0 < Vs) (hSs : 0 < Ss) (hEs : 0 < Es)
    (hEb : 0 < Eb) (hPs : 0 < Ps) (hnn : 0 < nn) :
    2 * π / hb * Vs / (2 * π) ^ 3 * 2 * π * (nn * om / cc) ^ 2 * (ng / cc) * ee ^ 2 * cc ^ 2 * hb / (2 * ep * nn * ng * om * Vs) * Ss / (4 * Es * Eb) * Eb / (Ps * nn * hb * om) = ee ^ 2 / (4 * π * ep * hb * cc) * Ss / (4 * Es * Ps) := by
  field_simp
  ring

/-- The far-field flux factor (2·om·ks/μ₀)(μ₀/4π)², times the factor (2π)³Vs/ks² from integrating over directions for a large source, equals πμ₀·om·Vs/ks. This is the coefficient of |j⊥|²δ(q − ks) in the power radiated by a transition current of wavenumber q and transverse amplitude j⊥. -/
theorem transition_current_power_prefactor (om Vs ks muv : ℝ) (hom : 0 < om) (hVs : 0 < Vs) (hks : 0 < ks) (hmuv : 0 < muv) :
    2 * om * ks / muv * (muv / (4 * π)) ^ 2 * (2 * π) ^ 3 * Vs / ks ^ 2 = π * muv * om * Vs / ks := by
  field_simp
  ring

/-- The phase-space factor of the final electron for one helicity, with the Jacobians for changing to the frequency om and wavenumber q of the transition current, equals Vs·Eb/(4π²c·Ps). This is the coefficient of q dq d(om) in the number of final states. -/
theorem final_electron_state_density_prefactor (hb cc Vs Eb Ps Pb : ℝ) (hhb : 0 < hb) (hcc : 0 < cc) (hVs : 0 < Vs) (hEb : 0 < Eb)
    (hPs : 0 < Ps) (hPb : 0 < Pb) :
    2 * π * Vs * Pb * Eb * hb * (hb * cc) ^ 2 / (Ps * Pb) / (2 * π * hb * cc) ^ 3 = Vs * Eb / (4 * π ^ 2 * cc * Ps) := by
  field_simp
  ring

/-- The product for the emission rate per unit angular frequency, made of the final-state density at wavenumber ks, the power prefactor divided by the photon energy and the squared transverse current summed over final helicities, equals μ₀ee²c/(4πħ) times Ss/(4·Es·Ps). The factor μ₀ee²c/(4πħ) is the fine-structure constant. -/
theorem transition_current_rate_factors_simplify (hb cc ee Vs Ss Es Eb Ps ks muv : ℝ) (hhb : 0 < hb) (hcc : 0 < cc) (hee : 0 < ee)
    (hVs : 0 < Vs) (hSs : 0 < Ss) (hEs : 0 < Es) (hEb : 0 < Eb) (hPs : 0 < Ps) (hks : 0 < ks)
    (hmuv : 0 < muv) :
    Vs * Eb * ks / (4 * π ^ 2 * cc * Ps) * π * muv * Vs / (hb * ks) * ee ^ 2 * cc ^ 2 * Ss / (4 * Vs ^ 2 * Es * Eb) = muv * ee ^ 2 * cc / (4 * π * hb) * Ss / (4 * Es * Ps) := by
  field_simp

end CherenkovEmissionWithElectronRecoilAlgebraic
